import Mathlib

/-!
# Fang–Howard electron gas: two algebraic steps for confinement and acoustic-phonon scattering

Electrons occupy one subband with the Fang–Howard envelope ψ(z) = √(b³/2) z exp(−bz/2), z > 0, and scatter off equilibrium acoustic phonons at temperature T.

In the first theorem, s = bz is the dimensionless depth. The fraction of electrons deeper than z is G = exp(−s)(1 + s + s²/2); the Hartree field energy density is proportional to G².

In the second, the electrons follow a Fermi distribution drifting with velocity v_d. Absorbing a phonon of energy ħω takes an electron from wave vector k, with energy E_k, to k′ = k + q. Here x = ħω/(k_B T), y = (E_k − ħk·v_d − E_F)/(k_B T) with Fermi level E_F, and s = ħq·v_d/(k_B T). The phonon occupation is N = 1/(exp(x) − 1); the occupations of k and k′ are f = 1/(exp(y) + 1) and f′ = 1/(exp(y + x − s) + 1).
-/

open Real

namespace FangHowardElectronGasTwoAlgebraic

/-- For s > 0, the polynomial factor 1 + s + s²/2 of the fraction G of electrons lying deeper than z has the square 1 + 2s + 2s² + s³ + s⁴/4. -/
theorem depth_fraction_polynomial_squared (s : ℝ) (hs : 0 < s) :
    (1 + s + s ^ 2 / 2) ^ 2 = 1 + 2 * s + 2 * s ^ 2 + s ^ 3 + s ^ 4 / 4 := by
  ring

/-- For positive x, y and s, the occupation factor for phonon absorption minus that for the reverse emission is N f (1 − f′) − (N + 1) f′ (1 − f) = N f (1 − f′)(1 − exp(s)). -/
theorem absorption_minus_emission_occupation_factor (s x y : ℝ) (hs : 0 < s) (hx : 0 < x) (hy : 0 < y) (hne : exp x - 1 ≠ 0) :
    1 / (exp x - 1) / (exp y + 1) * (1 - 1 / (exp (y + x - s) + 1)) - (1 / (exp x - 1) + 1) / (exp (y + x - s) + 1) * (1 - 1 / (exp y + 1)) = 1 / (exp x - 1) / (exp y + 1) * (1 - 1 / (exp (y + x - s) + 1)) * (1 - exp s) := by
  simp only [Real.exp_add, Real.exp_sub, Real.exp_neg]
  field_simp
  ring

end FangHowardElectronGasTwoAlgebraic
